import Mathlib

/-!
# Total dose from a phase exposure and a misaligned trim exposure

A narrow line is printed in resist with two exposures, one through a phase-shifting mask and one through a trim mask. The position x runs across the line and is measured from the minimum of the phase dose. Near the line, the phase dose is taken as a·x² and the trim dose as c + b·(x − D)². Here a and b are the coefficients of the two squares (half the second derivatives of the doses), c is the smallest trim dose, and D is the position of the trim minimum, which is the misalignment of the trim mask. The resist responds to the sum of the two doses, the total dose. The ratio r = b/a compares the trim curvature with the phase curvature; in terms of r, the minimum of the total dose lies at r·D/(1 + r).
-/

open Real

namespace TotalDoseFromAPhaseExposure

/-- The total dose at x equals (a + b) times the squared distance of x from the point bD/(a + b), plus the constant dose c + abD²/(a + b). -/
theorem total_dose_eq_single_parabola (x a b c D : ℝ) (ha : 0 < a) (hb : 0 < b) (hc : 0 < c) (hD : 0 < D) :
    a * x ^ 2 + c + b * (x - D) ^ 2 = (a + b) * (x - b * D / (a + b)) ^ 2 + c + a * b * D ^ 2 / (a + b) := by
  field_simp
  ring

/-- The slope of the total dose at x is 2(a + b) times the signed distance of x from the point bD/(a + b). -/
theorem deriv_total_dose_wrt_position (x a b c D : ℝ) (ha : 0 < a) (hb : 0 < b) (hc : 0 < c) (hD : 0 < D) :
    deriv (fun x ↦ a * x ^ 2 + c + b * (x - D) ^ 2) x = 2 * (a + b) * (x - b * D / (a + b)) := by
  have hder : HasDerivAt (fun x ↦ a * x ^ 2 + c + b * (x - D) ^ 2) _ x :=
    ((((hasDerivAt_id' _).fun_pow 2).const_mul a).add_const c).fun_add ((((hasDerivAt_id' _).sub_const D).fun_pow 2).const_mul b)
  rw [hder.deriv]
  field_simp
  ring

/-- The derivative of the position rD/(1 + r) of the total dose minimum with respect to the curvature ratio r, taken at r = 0, equals the misalignment D. -/
theorem deriv_minimum_position_wrt_curvature_ratio_at_zero (D : ℝ) (hD : 0 < D) :
    deriv (fun r ↦ r * D / (1 + r)) 0 = D := by
  have hder : HasDerivAt (fun r ↦ r * D / (1 + r)) _ 0 :=
    ((hasDerivAt_id' _).mul_const D).fun_div ((hasDerivAt_id' _).const_add 1) (by positivity)
  rw [hder.deriv]
  ring

end TotalDoseFromAPhaseExposure
